import Mathlib

/-!
# Exponents in the singlet–triplet splitting of a donor pair in a magnetic field

Two electrons are bound to donors at x = ±d, a distance R = 2d apart, in a uniform magnetic field b perpendicular to the pair axis. Lengths are in effective Bohr radii a, the field in ħ/(ea²). For large R at fixed eta = η = b²R³, the singlet–triplet splitting is an integral over the plane where both electrons have the same axial coordinate x, with u = |x|/d. Between the donors, the field multiplies each orbital tail by exp(−b²|X|³/24), where X is the axial distance from its donor. The integrand contains four tails, two at distance d + x and two at d − x. The transverse integration gives Kummer's function M(3/2, 1, −ζ) = exp(−ζ) M(−1/2, 1, ζ), with ζ = η(1 − u²)/16. These forms are taken as given; the theorems prove the algebra that combines the exponents.
-/

open Real

namespace ExponentsInTheSingletTripletSplitting

/-- For positive b, d and u, the field-dependent decay exponent of the four orbital tails, b²[(d + ud)³ + (d − ud)³]/12, equals b²R³(1 + 3u²)/48 with R = 2d. -/
theorem orbital_tail_exponent_in_scaled_position (b d u : ℝ) (hb : 0 < b) (hd : 0 < d) (hu : 0 < u) :
    b ^ 2 * ((d + u * d) ^ 3 + (d - u * d) ^ 3) / 12 = b ^ 2 * (2 * d) ^ 3 * (1 + 3 * u ^ 2) / 48 := by
  ring

/-- For positive η and u, the tail exponent η(1 + 3u²)/48 and the exponent ζ = η(1 − u²)/16 from Kummer's transformation add up to η/12, independent of the position u. -/
theorem tail_and_kummer_exponents_sum_to_eta_over_twelve (eta u : ℝ) (heta : 0 < eta) (hu : 0 < u) :
    eta * (1 + 3 * u ^ 2) / 48 + eta * (1 - u ^ 2) / 16 = eta / 12 := by
  ring

end ExponentsInTheSingletTripletSplitting
